import Mathlib

/-!
# Apparent mass of ions that break up or change charge before an analysing magnet

Non-relativistic ions, accelerated from rest through the voltage Vs, cross a field-free drift into an analysing magnet; ec is the elementary charge. An ion of mass ms, charge number qs and speed vs has rigidity χ = ms·vs/(qs·ec) and apparent mass ec·χ²/(2·Vs). Electron mass and energy release are neglected unless stated. A parent (mass m1, charge number q1) that becomes a fragment (m2, q2) in the drift keeps its velocity, so the fragment appears at M* = m2²·q1/(m1·q2²). For an element X, ms is the atomic mass and xs the electron mass divided by it. In two-body break-up with energy release, m3 is the partner's mass, vs the fragment's speed in the centre-of-mass frame, and es that speed divided by the parent's speed. For break-up during acceleration, fs is the fraction of Vs that the parent has fallen through.
-/

open Real

namespace ApparentMassOfIonsThatBreak

/-- The apparent mass ec·χ²/(2·Vs) of an ion equals ms·E/(qs²·ec·Vs), where E = ms·vs²/2 is its kinetic energy. -/
theorem apparent_mass_in_terms_of_kinetic_energy (Vs ec vs ms qs : ℝ) (hVs : 0 < Vs) (hec : 0 < ec) (hvs : 0 < vs) (hms : 0 < ms)
    (hqs : 0 < qs) :
    ec * (ms * vs / (qs * ec)) ^ 2 / (2 * Vs) = ms * (ms * vs ^ 2 / 2) / (qs ^ 2 * ec * Vs) := by
  field_simp

/-- A fragment moving at the parent's speed √(2·q1·ec·Vs/m1) has the share m2/m1 of the parent's kinetic energy q1·ec·Vs. -/
theorem fragment_energy_is_mass_share_of_parent_energy (m1 m2 q1 Vs ec : ℝ) (hm1 : 0 < m1) (hm2 : 0 < m2) (hq1 : 0 < q1) (hVs : 0 < Vs)
    (hec : 0 < ec) :
    m2 * (√(2 * q1 * ec * Vs / m1)) ^ 2 / 2 = m2 * q1 * ec * Vs / m1 := by
  rw [Real.sq_sqrt (by positivity)]
  ring

/-- For X₂⁺ → X⁺, the apparent mass M* is ms/2, the mass-to-charge ratio of X²⁺. -/
theorem dimer_fragment_appears_at_half_atomic_mass (ms : ℝ) (hms : 0 < ms) :
    ms ^ 2 * 1 / (2 * ms * 1 ^ 2) = ms / 2 := by
  field_simp

/-- For X₃⁺ → X⁺, the apparent mass M* is ms/3, the mass-to-charge ratio of X³⁺. -/
theorem trimer_fragment_appears_at_third_of_atomic_mass (ms : ℝ) (hms : 0 < ms) :
    ms ^ 2 * 1 / (3 * ms * 1 ^ 2) = ms / 3 := by
  field_simp

/-- For X⁺ → X²⁺, the apparent mass M* is ms/4, the mass-to-charge ratio of X⁴⁺. -/
theorem charge_change_one_to_two_appears_at_quarter_atomic_mass (ms : ℝ) (hms : 0 < ms) :
    ms ^ 2 * 1 / (ms * 2 ^ 2) = ms / 4 := by
  field_simp
  ring

/-- For X²⁺ → X⁺, the apparent mass M* is 2·ms, the mass-to-charge ratio of X₂⁺. -/
theorem charge_change_two_to_one_appears_at_twice_atomic_mass (ms : ℝ) (hms : 0 < ms) :
    ms ^ 2 * 2 / (ms * 1 ^ 2) = 2 * ms := by
  field_simp

/-- With q₀ = m1·q2²/(m2·q1), the mass-to-charge ratio m2/q₀ equals the fragment's apparent mass M*. -/
theorem coinciding_charge_number_gives_fragment_apparent_mass (m1 m2 q1 q2 : ℝ) (hm1 : 0 < m1) (hm2 : 0 < m2) (hq1 : 0 < q1) (hq2 : 0 < q2) :
    m2 / (m1 * q2 ^ 2 / (m2 * q1)) = m2 ^ 2 * q1 / (m1 * q2 ^ 2) := by
  field_simp

/-- The fragment's energy m2·q1·ec·Vs/m1, divided by the energy q₀·ec·Vs of an undisturbed ion with the coinciding charge number q₀ = m1·q2²/(m2·q1), equals (q2/q₀)². -/
theorem energy_ratio_at_coincidence_is_squared_charge_ratio (m1 m2 q1 q2 Vs ec : ℝ) (hm1 : 0 < m1) (hm2 : 0 < m2) (hq1 : 0 < q1) (hq2 : 0 < q2)
    (hVs : 0 < Vs) (hec : 0 < ec) :
    m2 * q1 * ec * Vs / m1 / (m1 * q2 ^ 2 / (m2 * q1) * ec * Vs) = (q2 / (m1 * q2 ^ 2 / (m2 * q1))) ^ 2 := by
  field_simp

/-- With the electron mass included, the X⁺ fragment of X₂⁺ appears at (1 − xs)²/(2 − xs) and X²⁺ at (1 − 2·xs)/2, in units of the atomic mass. The fragment's relative offset from X²⁺ equals xs/((2 − xs)(1 − 2·xs)). -/
theorem electron_mass_offset_of_dimer_fragment (xs : ℝ) (hxs : 0 < xs) (hne : (1 - 2 * xs) / 2 ≠ 0) (hne1 : 2 - xs ≠ 0)
    (hne2 : (2 - xs) * (1 - 2 * xs) ≠ 0) :
    (1 - xs) ^ 2 / (2 - xs) / ((1 - 2 * xs) / 2) - 1 = xs / ((2 - xs) * (1 - 2 * xs)) := by
  grind

/-- In the centre-of-mass frame, the kinetic energies of a fragment with speed vs and of its partner with speed m2·vs/m3 add up to (m2 + m3)·m2·vs²/(2·m3). -/
theorem two_body_breakup_energy_in_centre_of_mass_frame (m2 m3 vs : ℝ) (hm2 : 0 < m2) (hm3 : 0 < m3) (hvs : 0 < vs) :
    m2 * vs ^ 2 / 2 + m3 * (m2 * vs / m3) ^ 2 / 2 = (m2 + m3) * m2 * vs ^ 2 / (2 * m3) := by
  field_simp
  ring

/-- The edges (1 + es)² and (1 − es)² of the band of apparent masses caused by energy release, in units of M*, differ by 4·es. -/
theorem relative_width_of_apparent_mass_band (es : ℝ) (hes : 0 < es) :
    (1 + es) ^ 2 - (1 - es) ^ 2 = 4 * es := by
  ring

/-- For X₂⁺ → X⁺ during acceleration, the apparent mass, taken as the mean of M* = ms/2 with weight fs and the fragment's own mass-to-charge ratio ms with weight 1 − fs, equals ms·(2 − fs)/2. -/
theorem apparent_mass_of_dimer_fragment_formed_during_acceleration (ms fs : ℝ) (hms : 0 < ms) (hfs : 0 < fs) :
    fs * ms / 2 + (1 - fs) * ms = ms * (2 - fs) / 2 := by
  ring

end ApparentMassOfIonsThatBreak
